import Mathlib

/-!
# Desorption energy from peak temperatures at different heating rates

HCl desorbs from chlorinated alumina, modelled as first-order desorption without readsorption, with rate constant ν·exp(−E/(RT)). The desorption energy E and prefactor ν are constant, and R is the gas constant. The temperature rises at a constant heating rate β, and the signal is proportional to the desorption rate r, with d ln r/dT = E/(RT²) − (ν/β)·exp(−E/(RT)).

In the theorems, a = E/R, n = ν, and T is the peak temperature, fixed by the peak condition β = (n·T²/a)·exp(−a/T). Two runs with heating rates βa and βb peak at temperatures Ta and Tb, and q = ln(βb/βa) is positive, so Ta belongs to the slower run. Their peak conditions give E/R = (q − 2·ln(Tb/Ta))/(1/Ta − 1/Tb), which contains no prefactor.
-/

open Real

namespace DesorptionEnergyFromPeakTemperaturesAt

/-- For the heating rate β = (n·T²/a)·exp(−a/T), the expression a/T² − (n/β)·exp(−a/T) for d ln r/dT is zero at T. -/
theorem log_rate_slope_vanishes_under_peak_condition (T a n : ℝ) (hT : 0 < T) (ha : 0 < a) (hn : 0 < n) :
    a / T ^ 2 - n * exp ((-a) / T) / (n * T ^ 2 / a * exp ((-a) / T)) = 0 := by
  field_simp
  ring

/-- With β given by the peak condition as a function of the peak temperature T, at fixed a and n, T·d ln β/dT = a/T + 2. -/
theorem log_heating_rate_derivative_along_peak_condition (T a n : ℝ) (hT : 0 < T) (ha : 0 < a) (hn : 0 < n) :
    T * deriv (fun T ↦ log (n * T ^ 2 / a * exp ((-a) / T))) T = a / T + 2 := by
  have hder : HasDerivAt (fun T ↦ log (n * T ^ 2 / a * exp ((-a) / T))) _ T :=
    (((((hasDerivAt_id' _).fun_pow 2).const_mul n).div_const a).fun_mul ((hasDerivAt_const _ (-a)).fun_div (hasDerivAt_id' _) (by positivity)).exp).log (by positivity)
  rw [hder.deriv]
  field_simp
  ring

/-- At fixed q and Tb, the derivative of the two-run value of E/R with respect to Ta equals that value plus 2·Ta, divided by Ta²·(1/Ta − 1/Tb). -/
theorem two_run_energy_sensitivity_to_slow_run_peak_temperature (q Ta Tb : ℝ) (hq : 0 < q) (hTa : 0 < Ta) (hTb : 0 < Tb) (hne : 1 / Ta - 1 / Tb ≠ 0)
    (hne1 : Ta ^ 2 * (1 / Ta - 1 / Tb) ≠ 0) :
    deriv (fun Ta ↦ (q - 2 * log (Tb / Ta)) / (1 / Ta - 1 / Tb)) Ta = ((q - 2 * log (Tb / Ta)) / (1 / Ta - 1 / Tb) + 2 * Ta) / (Ta ^ 2 * (1 / Ta - 1 / Tb)) := by
  have hder : HasDerivAt (fun Ta ↦ (q - 2 * log (Tb / Ta)) / (1 / Ta - 1 / Tb)) _ Ta :=
    (((((hasDerivAt_const _ Tb).fun_div (hasDerivAt_id' _) (by positivity)).log (by positivity)).const_mul 2).const_sub q).fun_div (((hasDerivAt_const _ 1).fun_div (hasDerivAt_id' _) (by positivity)).sub_const (1 / Tb)) hne
  rw [hder.deriv]
  grind

/-- The first-order error in E/R per unit offset common to both temperature readings, written as [(a + 2·Ta)/Ta² − (a + 2·Tb)/Tb²]/(1/Ta − 1/Tb), simplifies to a·(1/Ta + 1/Tb) + 2. -/
theorem common_thermometer_offset_coefficient_simplifies (a Ta Tb : ℝ) (ha : 0 < a) (hTa : 0 < Ta) (hTb : 0 < Tb) (hne : 1 / Ta - 1 / Tb ≠ 0) :
    ((a + 2 * Ta) / Ta ^ 2 - (a + 2 * Tb) / Tb ^ 2) / (1 / Ta - 1 / Tb) = a * (1 / Ta + 1 / Tb) + 2 := by
  grind

end DesorptionEnergyFromPeakTemperaturesAt
